import Mathlib

/-!
# Effect of a wrong reference volume on the normalised stress–strain plot

A crystal is compressed hydrostatically at constant temperature. At pressure P and volume V, its Eulerian strain is f = ½[(V₀/V)^(2/3) − 1], with V₀ the volume at zero pressure, and its normalised stress is F = P/[3f(1 + 2f)^(5/2)]. The true plot is assumed to be the line F = K + S·f, where K is the bulk modulus at zero pressure and S is the slope. An analysis with a wrong reference volume in place of V₀ gives apparent strains y and apparent normalised stresses. The apparent strain of the uncompressed crystal is d, positive if the reference volume is too large. A straight line is drawn through two points at apparent strains y1 and y2; for this line, the error in normalised stress is taken to be −K·d/y alone. The pressure derivative of the bulk modulus at zero pressure is inferred as 4 + 2·slope/(3·intercept).
-/

open Real

namespace EffectOfAWrongReferenceVolume

/-- The line through the stress errors −K·d/y1 and −K·d/y2 at the apparent strains y1 and y2 has slope K·d/(y1·y2). -/
theorem slope_error_of_two_point_line (K d y1 y2 : ℝ) (hK : 0 < K) (hd : 0 < d) (hy1 : 0 < y1) (hy2 : 0 < y2)
    (hne : y2 - y1 ≠ 0) :
    (K * d / y1 - K * d / y2) / (y2 - y1) = K * d / (y1 * y2) := by
  field_simp

/-- A line with the value −K·d/y1 at apparent strain y1 and the slope K·d/(y1·y2) has the intercept −K·d·(1/y1 + 1/y2). -/
theorem intercept_error_of_two_point_line (K d y1 y2 : ℝ) (hK : 0 < K) (hd : 0 < d) (hy1 : 0 < y1) (hy2 : 0 < y2) :
    (-K) * d / y1 - y1 * K * d / (y1 * y2) = (-K) * d * (1 / y1 + 1 / y2) := by
  field_simp
  ring

/-- For positive S and fixed y1 and y2, the pressure derivative of the bulk modulus inferred from the two-point line changes with d, at d = 0, at the rate 2/(3·y1·y2)·[1 + (S/K)·(y1 + y2)]. -/
theorem deriv_inferred_modulus_derivative_at_zero_shift (K y1 y2 S : ℝ) (hK : 0 < K) (hy1 : 0 < y1) (hy2 : 0 < y2) (hS : 0 < S)
    (hne : 3 * (K - K * 0 * (1 / y1 + 1 / y2)) ≠ 0) :
    deriv (fun d ↦ 4 + 2 * (S + K * d / (y1 * y2)) / (3 * (K - K * d * (1 / y1 + 1 / y2)))) 0 = 2 / (3 * y1 * y2) * (1 + S / K * (y1 + y2)) := by
  have hder : HasDerivAt (fun d ↦ 4 + 2 * (S + K * d / (y1 * y2)) / (3 * (K - K * d * (1 / y1 + 1 / y2)))) _ 0 :=
    ((((((hasDerivAt_id' _).const_mul K).div_const (y1 * y2)).const_add S).const_mul 2).fun_div (((((hasDerivAt_id' _).const_mul K).mul_const (1 / y1 + 1 / y2)).const_sub K).const_mul 3) (by positivity)).const_add 4
  rw [hder.deriv]
  field_simp
  ring

/-- For positive d and S, the product of apparent strain and apparent normalised stress has the derivative K/(1 + 2d)^(7/2) with respect to the apparent strain y at y = d. -/
theorem deriv_strain_times_apparent_stress_at_shift (K d S : ℝ) (hK : 0 < K) (hd : 0 < d) (hS : 0 < S) :
    deriv (fun y ↦ y * ((K + S * (y - d) / (1 + 2 * d)) * (1 / (√(1 + 2 * d)) ^ 7) * (1 - d / y))) d = K * (1 / (√(1 + 2 * d)) ^ 7) := by
  have hder : HasDerivAt (fun y ↦ y * ((K + S * (y - d) / (1 + 2 * d)) * (1 / (√(1 + 2 * d)) ^ 7) * (1 - d / y))) _ d :=
    (hasDerivAt_id' _).fun_mul (((((((hasDerivAt_id' _).sub_const d).const_mul S).div_const (1 + 2 * d)).const_add K).mul_const (1 / (√(1 + 2 * d)) ^ 7)).fun_mul (((hasDerivAt_const _ d).fun_div (hasDerivAt_id' _) (by positivity)).const_sub 1))
  rw [hder.deriv]
  field_simp
  ring

end EffectOfAWrongReferenceVolume
